import Mathlib

/-!
# Surface tension and trapped gas from two resting radii of a bubble

A spherical bubble in a liquid holds a fixed amount of insoluble ideal gas at constant temperature, with constant surface tension γ. At liquid pressure P its resting radius a obeys P·a³ + 2γ·a² = K, where K is gas pressure times radius cubed.

In the first theorem, g is γ, r0 the radius when the bubble closes off, and p the gas pressure then. Elsewhere, x and y are resting radii read at liquid pressures p and q, Ds = x² − y² ≠ 0, and Gs and Ks are the inferred γ and K. The factor lam multiplies both radii; z is the predicted radius at another pressure. Small reading errors dp, dx, dq, dy combine into u = x³·dp + (3p·x² + 4γ·x)·dx and v = y³·dq + (3q·y² + 4γ·y)·dy.
-/

open Real

namespace SurfaceTensionAndTrappedGasFrom

/-- At the radius a = √(p·r0³/(2g)), the Laplace pressure 2g/a equals the gas pressure p·(r0/a)³, which is the balance at zero liquid pressure. -/
theorem laplace_pressure_eq_gas_pressure_at_zero_pressure_radius (p g r0 : ℝ) (hp : 0 < p) (hg : 0 < g) (hr0 : 0 < r0) :
    2 * g / √(p * r0 ^ 3 / (2 * g)) - p * (r0 / √(p * r0 ^ 3 / (2 * g))) ^ 3 = 0 := by
  grind

/-- The inferred values Gs = (q·y³ − p·x³)/(2·Ds) and Ks = x²·y²·(q·y − p·x)/Ds satisfy the equilibrium condition at the first reading, with pressure p and radius x. -/
theorem inferred_parameters_satisfy_first_reading (x y p q Ds Gs Ks : ℝ) (hx : 0 < x) (hy : 0 < y) (hp : 0 < p) (hq : 0 < q)
    (hne : 2 * Ds ≠ 0) (hne1 : Ds ≠ 0) (eDs : Ds = x ^ 2 - y ^ 2)
    (eGs : Gs = (q * y ^ 3 - p * x ^ 3) / (2 * Ds))
    (eKs : Ks = x ^ 2 * y ^ 2 * (q * y - p * x) / Ds) :
    p * x ^ 3 + 2 * Gs * x ^ 2 = Ks := by
  subst eKs eGs eDs
  field_simp
  ring

/-- The inferred values Gs and Ks satisfy the equilibrium condition at the second reading, with pressure q and radius y. -/
theorem inferred_parameters_satisfy_second_reading (x y p q Ds Gs Ks : ℝ) (hx : 0 < x) (hy : 0 < y) (hp : 0 < p) (hq : 0 < q)
    (hne : 2 * Ds ≠ 0) (hne1 : Ds ≠ 0) (eDs : Ds = x ^ 2 - y ^ 2)
    (eGs : Gs = (q * y ^ 3 - p * x ^ 3) / (2 * Ds))
    (eKs : Ks = x ^ 2 * y ^ 2 * (q * y - p * x) / Ds) :
    q * y ^ 3 + 2 * Gs * y ^ 2 = Ks := by
  subst eKs eGs eDs
  field_simp
  ring

/-- With both radii and q fixed, the derivative of the inferred surface tension with respect to the first pressure p is −x³/(2·Ds). -/
theorem deriv_surface_tension_wrt_first_pressure (x y p q Ds : ℝ) (hx : 0 < x) (hy : 0 < y) (hp : 0 < p) (hq : 0 < q)
    (hne : 2 * (x ^ 2 - y ^ 2) ≠ 0) (hne1 : 2 * Ds ≠ 0) (eDs : Ds = x ^ 2 - y ^ 2) :
    deriv (fun p ↦ (q * y ^ 3 - p * x ^ 3) / (2 * (x ^ 2 - y ^ 2))) p = (-x ^ 3) / (2 * Ds) := by
  subst eDs
  have hder : HasDerivAt (fun p ↦ (q * y ^ 3 - p * x ^ 3) / (2 * (x ^ 2 - y ^ 2))) _ p :=
    (((hasDerivAt_id' _).mul_const (x ^ 3)).const_sub (q * y ^ 3)).div_const (2 * (x ^ 2 - y ^ 2))
  rw [hder.deriv]
  ring

/-- With both radii and p fixed, the derivative of the inferred surface tension with respect to the second pressure q is y³/(2·Ds). -/
theorem deriv_surface_tension_wrt_second_pressure (x y p q Ds : ℝ) (hx : 0 < x) (hy : 0 < y) (hp : 0 < p) (hq : 0 < q)
    (hne : 2 * (x ^ 2 - y ^ 2) ≠ 0) (hne1 : 2 * Ds ≠ 0) (eDs : Ds = x ^ 2 - y ^ 2) :
    deriv (fun q ↦ (q * y ^ 3 - p * x ^ 3) / (2 * (x ^ 2 - y ^ 2))) q = y ^ 3 / (2 * Ds) := by
  subst eDs
  have hder : HasDerivAt (fun q ↦ (q * y ^ 3 - p * x ^ 3) / (2 * (x ^ 2 - y ^ 2))) _ q :=
    (((hasDerivAt_id' _).mul_const (y ^ 3)).sub_const (p * x ^ 3)).div_const (2 * (x ^ 2 - y ^ 2))
  rw [hder.deriv]
  ring

/-- With both radii and q fixed, the derivative of the inferred gas parameter K with respect to the first pressure p is −y²·x³/Ds. -/
theorem deriv_gas_parameter_wrt_first_pressure (x y p q Ds : ℝ) (hx : 0 < x) (hy : 0 < y) (hp : 0 < p) (hq : 0 < q)
    (hne : x ^ 2 - y ^ 2 ≠ 0) (hne1 : Ds ≠ 0) (eDs : Ds = x ^ 2 - y ^ 2) :
    deriv (fun p ↦ x ^ 2 * y ^ 2 * (q * y - p * x) / (x ^ 2 - y ^ 2)) p = (-y ^ 2) * x ^ 3 / Ds := by
  subst eDs
  have hder : HasDerivAt (fun p ↦ x ^ 2 * y ^ 2 * (q * y - p * x) / (x ^ 2 - y ^ 2)) _ p :=
    ((((hasDerivAt_id' _).mul_const x).const_sub (q * y)).const_mul (x ^ 2 * y ^ 2)).div_const (x ^ 2 - y ^ 2)
  rw [hder.deriv]
  ring

/-- With both radii and p fixed, the derivative of the inferred gas parameter K with respect to the second pressure q is x²·y³/Ds. -/
theorem deriv_gas_parameter_wrt_second_pressure (x y p q Ds : ℝ) (hx : 0 < x) (hy : 0 < y) (hp : 0 < p) (hq : 0 < q)
    (hne : x ^ 2 - y ^ 2 ≠ 0) (hne1 : Ds ≠ 0) (eDs : Ds = x ^ 2 - y ^ 2) :
    deriv (fun q ↦ x ^ 2 * y ^ 2 * (q * y - p * x) / (x ^ 2 - y ^ 2)) q = x ^ 2 * y ^ 3 / Ds := by
  subst eDs
  have hder : HasDerivAt (fun q ↦ x ^ 2 * y ^ 2 * (q * y - p * x) / (x ^ 2 - y ^ 2)) _ q :=
    ((((hasDerivAt_id' _).mul_const y).sub_const (p * x)).const_mul (x ^ 2 * y ^ 2)).div_const (x ^ 2 - y ^ 2)
  rw [hder.deriv]
  ring

/-- With the first-order parameter errors dK = (x²·v − y²·u)/Ds and dγ = (v − u)/(2·Ds), the combination dK − 2z²·dγ is the sum of u and v weighted by (z² − y²)/Ds and (x² − z²)/Ds, respectively. -/
theorem prediction_error_term_eq_weighted_reading_errors (x y z u v Ds : ℝ) (hx : 0 < x) (hy : 0 < y) (hz : 0 < z) (hu : 0 < u) (hv : 0 < v)
    (hne : Ds ≠ 0) (hne1 : 2 * Ds ≠ 0) (eDs : Ds = x ^ 2 - y ^ 2) :
    (x ^ 2 * v - y ^ 2 * u) / Ds - 2 * z ^ 2 * (v - u) / (2 * Ds) = (z ^ 2 - y ^ 2) * u / Ds + (x ^ 2 - z ^ 2) * v / Ds := by
  subst eDs
  field_simp
  ring

/-- Multiplying both radii by lam > 0 at unchanged pressures multiplies the inferred surface tension by lam. -/
theorem surface_tension_scales_linearly_with_radii (x y p q lam Ds Gs : ℝ) (hx : 0 < x) (hy : 0 < y) (hp : 0 < p) (hq : 0 < q)
    (hlam : 0 < lam) (hne : 2 * Ds ≠ 0) (hne1 : 2 * ((lam * x) ^ 2 - (lam * y) ^ 2) ≠ 0)
    (eDs : Ds = x ^ 2 - y ^ 2) (eGs : Gs = (q * y ^ 3 - p * x ^ 3) / (2 * Ds)) :
    (q * (lam * y) ^ 3 - p * (lam * x) ^ 3) / (2 * ((lam * x) ^ 2 - (lam * y) ^ 2)) = lam * Gs := by
  subst eGs eDs
  field_simp

/-- Multiplying both radii by lam > 0 at unchanged pressures multiplies the inferred gas parameter K by lam³. -/
theorem gas_parameter_scales_cubically_with_radii (x y p q lam Ds Ks : ℝ) (hx : 0 < x) (hy : 0 < y) (hp : 0 < p) (hq : 0 < q)
    (hlam : 0 < lam) (hne : Ds ≠ 0) (hne1 : (lam * x) ^ 2 - (lam * y) ^ 2 ≠ 0)
    (eDs : Ds = x ^ 2 - y ^ 2) (eKs : Ks = x ^ 2 * y ^ 2 * (q * y - p * x) / Ds) :
    (lam * x) ^ 2 * (lam * y) ^ 2 * (q * lam * y - p * lam * x) / ((lam * x) ^ 2 - (lam * y) ^ 2) = lam ^ 3 * Ks := by
  subst eKs eDs
  field_simp

/-- The derivatives of the inferred surface tension with respect to p and q add up to −(x³ − y³)/(2·Ds), its rate of change under a common offset of both pressures. -/
theorem surface_tension_sensitivity_to_common_pressure_offset (x y p q Ds : ℝ) (hx : 0 < x) (hy : 0 < y) (hp : 0 < p) (hq : 0 < q)
    (hne : 2 * (x ^ 2 - y ^ 2) ≠ 0) (hne1 : 2 * Ds ≠ 0) (eDs : Ds = x ^ 2 - y ^ 2) :
    deriv (fun p ↦ (q * y ^ 3 - p * x ^ 3) / (2 * (x ^ 2 - y ^ 2))) p + deriv (fun q ↦ (q * y ^ 3 - p * x ^ 3) / (2 * (x ^ 2 - y ^ 2))) q = (-(x ^ 3 - y ^ 3)) / (2 * Ds) := by
  subst eDs
  have hder1 : HasDerivAt (fun p ↦ (q * y ^ 3 - p * x ^ 3) / (2 * (x ^ 2 - y ^ 2))) _ p :=
    (((hasDerivAt_id' _).mul_const (x ^ 3)).const_sub (q * y ^ 3)).div_const (2 * (x ^ 2 - y ^ 2))
  have hder2 : HasDerivAt (fun q ↦ (q * y ^ 3 - p * x ^ 3) / (2 * (x ^ 2 - y ^ 2))) _ q :=
    (((hasDerivAt_id' _).mul_const (y ^ 3)).sub_const (p * x ^ 3)).div_const (2 * (x ^ 2 - y ^ 2))
  rw [hder1.deriv, hder2.deriv]
  ring

/-- The derivatives of the inferred gas parameter K with respect to p and q add up to −x²·y²/(x + y), its rate of change under a common offset of both pressures. -/
theorem gas_parameter_sensitivity_to_common_pressure_offset (x y p q : ℝ) (hx : 0 < x) (hy : 0 < y) (hp : 0 < p) (hq : 0 < q)
    (hne : x ^ 2 - y ^ 2 ≠ 0) :
    deriv (fun p ↦ x ^ 2 * y ^ 2 * (q * y - p * x) / (x ^ 2 - y ^ 2)) p + deriv (fun q ↦ x ^ 2 * y ^ 2 * (q * y - p * x) / (x ^ 2 - y ^ 2)) q = (-x ^ 2) * y ^ 2 / (x + y) := by
  have hder1 : HasDerivAt (fun p ↦ x ^ 2 * y ^ 2 * (q * y - p * x) / (x ^ 2 - y ^ 2)) _ p :=
    ((((hasDerivAt_id' _).mul_const x).const_sub (q * y)).const_mul (x ^ 2 * y ^ 2)).div_const (x ^ 2 - y ^ 2)
  have hder2 : HasDerivAt (fun q ↦ x ^ 2 * y ^ 2 * (q * y - p * x) / (x ^ 2 - y ^ 2)) _ q :=
    ((((hasDerivAt_id' _).mul_const y).sub_const (p * x)).const_mul (x ^ 2 * y ^ 2)).div_const (x ^ 2 - y ^ 2)
  rw [hder1.deriv, hder2.deriv]
  field_simp
  ring

end SurfaceTensionAndTrappedGasFrom
